import Mathlib

/-!
# Copper redeposited in a trench: sidewall profile and escaping fraction

Copper is sputtered uniformly from the floor of an infinitely long rectangular trench of fixed outline; no other surface emits. Atoms follow the cosine law, fly straight without collisions and stick where they land, at the floor's density. Here ws is the trench width, zs the height on a sidewall above the floor, and A the aspect ratio, depth/width.

The following expressions are taken as given. The exchange length between the floor and one wall below zs (ws times the fraction of emitted atoms landing there) is (ws + zs − √(ws²+zs²))/2. Its derivative in zs is the local deposit thickness divided by the thickness the floor emits. The fraction escaping the trench is √(1+A²) − A for the cosine law, and (2+A²)/(2√(1+A²)) − A/2 if a narrower cos³ law replaces it.
-/

open Real

namespace CopperRedepositedInATrenchSidewall

/-- For positive width and height, the derivative with respect to zs of the exchange length between the floor and the wall below zs is (1 − zs/√(ws² + zs²))/2, the local deposit thickness in units of the emitted thickness. -/
theorem deriv_exchange_length_eq_relative_thickness (ws zs : ℝ) (hws : 0 < ws) (hzs : 0 < zs) :
    deriv (fun zs ↦ (ws + zs - √(ws ^ 2 + zs ^ 2)) / 2) zs = (1 - zs / √(ws ^ 2 + zs ^ 2)) / 2 := by
  have hder : HasDerivAt (fun zs ↦ (ws + zs - √(ws ^ 2 + zs ^ 2)) / 2) _ zs :=
    (((hasDerivAt_id' _).const_add ws).fun_sub ((((hasDerivAt_id' _).fun_pow 2).const_add (ws ^ 2)).sqrt (by positivity))).div_const 2
  rw [hder.deriv]
  ring

/-- For positive width and height, the local deposit thickness in units of the emitted thickness has the derivative −ws²/(2(√(ws² + zs²))³) with respect to the height zs. -/
theorem deriv_relative_thickness_wrt_height (ws zs : ℝ) (hws : 0 < ws) (hzs : 0 < zs) :
    deriv (fun zs ↦ (1 - zs / √(ws ^ 2 + zs ^ 2)) / 2) zs = (-ws ^ 2) / (2 * (√(ws ^ 2 + zs ^ 2)) ^ 3) := by
  have hder : HasDerivAt (fun zs ↦ (1 - zs / √(ws ^ 2 + zs ^ 2)) / 2) _ zs :=
    (((hasDerivAt_id' _).fun_div ((((hasDerivAt_id' _).fun_pow 2).const_add (ws ^ 2)).sqrt (by positivity)) (by positivity)).const_sub 1).div_const 2
  rw [hder.deriv]
  field_simp
  rw [Real.sq_sqrt (by positivity)]
  ring

/-- For every aspect ratio A > 0, the escaping fraction for the cos³ law minus that for the cosine law equals A(1 − A/√(1 + A²))/2. -/
theorem escaping_fraction_cos_cubed_sub_cosine (A : ℝ) (hA : 0 < A) :
    (2 + A ^ 2) / (2 * √(1 + A ^ 2)) - A / 2 - (√(1 + A ^ 2) - A) = A * (1 - A / √(1 + A ^ 2)) / 2 := by
  grind

end CopperRedepositedInATrenchSidewall
